import Mathlib

/-!
# Phase slips in a thin superconducting wire: determinant ratio, barrier and scaling of the rate

A thin superconducting wire (length L, coherence length ξ) has Ginzburg–Landau free energy F = (E/2)∫[|∂ψ/∂z|² + (1−|ψ|²)²]dz over −l ≤ z ≤ l, where l = L/(2√2·ξ). The contacts impose phase difference π. In long wires, phase slips connect two uniformly winding minima (wavenumber k = π/(2l)) through the kink ψ = tanh z, of free energy 4E/3. Bq = 4E/(3k_BT) is proportional to the cross-section; lwind = 3π²/16. Rpar is the Dirichlet determinant ratio of the kink's amplitude-fluctuation operator −∂²/∂z²+4−6sech²z to the reference −∂²/∂z²+4. Taken as given are the Gelfand–Yaglom expression 4·y_e(l)·y_o(l)/sinh(4l) for this ratio, with y_e, y_o the even and odd solutions annihilated by the kink's operator, and the slip rate Γ = (√6/π^(3/2))·(l/τ)·√Bq·exp[−Bq(1−lwind/l)], with relaxation time τ, for ln(96·Bq)/4 ≪ l ≪ Bq ≪ l³.
-/

open Real

namespace PhaseSlipsInAThinSuperconducting

/-- With the end values y_e(l) = sech²l and y_o(l) = sech²l·(12l + 8 sinh 2l + sinh 4l)/32, the expression 4·y_e(l)·y_o(l)/sinh 4l equals the closed form Rpar = (12l + 8 sinh 2l + sinh 4l)/(8 cosh⁴l·sinh 4l). -/
theorem amplitude_determinant_ratio_closed_form (l Rpar : ℝ) (hl : 0 < l)
    (eRpar : Rpar = (12 * l + 8 * sinh (2 * l) + sinh (4 * l)) / (8 * (cosh l) ^ 4 * sinh (4 * l))) :
    4 * (1 / (cosh l) ^ 2) * ((12 * l + 8 * sinh (2 * l) + sinh (4 * l)) / 32 / (cosh l) ^ 2) / sinh (4 * l) = Rpar := by
  subst eRpar
  ring

/-- In units of E, the long-wire kink energy 4/3 minus the winding energy k²l, with k = π/(2l), equals (4/3)(1 − lwind/l). -/
theorem barrier_is_kink_energy_minus_winding_energy (l lwind : ℝ) (hl : 0 < l) (elwind : lwind = 3 * π ^ 2 / 16) :
    4 / 3 - (π / (2 * l)) ^ 2 * l = 4 / 3 * (1 - lwind / l) := by
  subst elwind
  field_simp
  ring

/-- For uniform winding with k = π/(2l) and squared amplitude |ψ|² = 1 − π²/(8l²), the free energy in units of E, l·[k²|ψ|² + (1 − |ψ|²)²], equals π²/(4l) − π⁴/(64l³). -/
theorem winding_energy_with_adjusted_amplitude (l : ℝ) (hl : 0 < l) :
    l * ((π / (2 * l)) ^ 2 * (1 - π ^ 2 / (8 * l ^ 2)) + (1 - (1 - π ^ 2 / (8 * l ^ 2))) ^ 2) = π ^ 2 / (4 * l) - π ^ 4 / (64 * l ^ 3) := by
  field_simp
  ring

/-- At fixed Bq, the logarithmic slope of the given rate with respect to length, l·∂ln(Γτ)/∂l, equals 1 − π²/(8σ²). Here σ² stands for 2l/(3·Bq), the phase variance at the centre of the wire in the uniform state. -/
theorem log_slope_of_slip_rate_in_length (l Bq : ℝ) (hl : 0 < l) (hBq : 0 < Bq) :
    l * deriv (fun l ↦ log (√6 / (√π) ^ 3 * l * √Bq) - Bq * (1 - 3 * π ^ 2 / 16 / l)) l = 1 - π ^ 2 / (8 * (2 * l / (3 * Bq))) := by
  have hder : HasDerivAt (fun l ↦ log (√6 / (√π) ^ 3 * l * √Bq) - Bq * (1 - 3 * π ^ 2 / 16 / l)) _ l :=
    ((((hasDerivAt_id' _).const_mul (√6 / (√π) ^ 3)).mul_const (√Bq)).log (by positivity)).fun_sub ((((hasDerivAt_const _ (3 * π ^ 2 / 16)).fun_div (hasDerivAt_id' _) (by positivity)).const_sub 1).const_mul Bq)
  rw [hder.deriv]
  field_simp
  ring

/-- At fixed l, the logarithmic slope of the given rate with respect to cross-section, Bq·∂ln(Γτ)/∂Bq, equals 1/2 minus Bq(1 − lwind/l), the barrier in units of k_BT. -/
theorem log_slope_of_slip_rate_in_cross_section (l Bq lwind : ℝ) (hl : 0 < l) (hBq : 0 < Bq) (elwind : lwind = 3 * π ^ 2 / 16) :
    Bq * deriv (fun Bq ↦ log (√6 / (√π) ^ 3 * l * √Bq) - Bq * (1 - 3 * π ^ 2 / 16 / l)) Bq = 1 / 2 - Bq * (1 - lwind / l) := by
  subst elwind
  have hder : HasDerivAt (fun Bq ↦ log (√6 / (√π) ^ 3 * l * √Bq) - Bq * (1 - 3 * π ^ 2 / 16 / l)) _ Bq :=
    ((((hasDerivAt_id' _).sqrt (by positivity)).const_mul (√6 / (√π) ^ 3 * l)).log (by positivity)).fun_sub ((hasDerivAt_id' _).mul_const (1 - 3 * π ^ 2 / 16 / l))
  rw [hder.deriv]
  field_simp
  rw [Real.sq_sqrt (by positivity)]
  ring

end PhaseSlipsInAThinSuperconducting
